import Mathlib

/-!
# Threshold-voltage shift from Poisson-distributed hot-carrier defects

High drain bias creates defects in a strip at the drain side of a transistor. The number of defects in a device is Poisson distributed with mean lam. Each defect adds an independent, exponentially distributed step of mean st to the threshold-voltage shift, which is counted positive. The cumulant generating function of the total shift is then lam·(1/(1 − st·x) − 1) with argument x, and c1 is its derivative with respect to x at x = 0, the mean shift.

The gate has width ww and length ll. The mean number of defects per unit gate width is kk, so lam = kk·ww. The step constant hh is the mean step times the gate area, so st = hh/(ww·ll). In these quantities the shift has the mean kk·hh/ll and the variance 2·kk·hh²/(ww·ll²).
-/

open Real

namespace ThresholdVoltageShiftFromPoissonDistributed

/-- The first derivative of the cumulant generating function at zero, which is the mean threshold-voltage shift, equals the mean number of defects times the mean step. -/
theorem mean_shift_eq_mean_defect_number_mul_mean_step (lam st c1 : ℝ) (hlam : 0 < lam) (hst : 0 < st) (hne : 1 - st * 0 ≠ 0)
    (ec1 : c1 = deriv (fun x ↦ lam * (1 / (1 - st * x) - 1)) 0) :
    c1 = lam * st := by
  subst ec1
  have hder : HasDerivAt (fun x ↦ lam * (1 / (1 - st * x) - 1)) _ 0 :=
    (((hasDerivAt_const _ 1).fun_div (((hasDerivAt_id' _).const_mul st).const_sub 1) (by positivity)).sub_const 1).const_mul lam
  rw [hder.deriv]
  ring

/-- In terms of the gate dimensions, the first derivative of the cumulant generating function at zero equals the mean number of defects per unit gate width times the step constant, divided by the gate length. -/
theorem mean_shift_in_device_dimensions (kk hh ww ll : ℝ) (hkk : 0 < kk) (hhh : 0 < hh) (hww : 0 < ww) (hll : 0 < ll)
    (hne : 1 - hh / (ww * ll) * 0 ≠ 0) :
    deriv (fun x ↦ kk * ww * (1 / (1 - hh / (ww * ll) * x) - 1)) 0 = kk * hh / ll := by
  have hder : HasDerivAt (fun x ↦ kk * ww * (1 / (1 - hh / (ww * ll) * x) - 1)) _ 0 :=
    (((hasDerivAt_const _ 1).fun_div (((hasDerivAt_id' _).const_mul (hh / (ww * ll))).const_sub 1) (by positivity)).sub_const 1).const_mul (kk * ww)
  rw [hder.deriv]
  field_simp
  ring

/-- Twice the square of the model's mean shift, divided by the product of the gate width and the model's variance, equals the mean number of defects per unit gate width. -/
theorem defects_per_width_from_mean_and_variance (kk hh ww ll : ℝ) (hkk : 0 < kk) (hhh : 0 < hh) (hww : 0 < ww) (hll : 0 < ll) :
    2 * (kk * hh / ll) ^ 2 / (ww * (2 * kk * hh ^ 2 / (ww * ll ^ 2))) = kk := by
  field_simp

/-- The gate area times the model's variance of the shift, divided by twice the model's mean shift, equals the step constant. -/
theorem step_constant_from_mean_and_variance (kk hh ww ll : ℝ) (hkk : 0 < kk) (hhh : 0 < hh) (hww : 0 < ww) (hll : 0 < ll) :
    ww * ll * (2 * kk * hh ^ 2 / (ww * ll ^ 2)) / (2 * kk * hh / ll) = hh := by
  field_simp

end ThresholdVoltageShiftFromPoissonDistributed
